import Mathlib

/-!
# Triplet H₂: the electron density from Löwdin orbitals and from dual orbitals

Triplet H₂ is modelled by one Slater determinant in which two electrons of the same spin occupy the unmodified, normalised 1s orbitals a and b of the two atoms. The overlap is u = ⟨a|b⟩, with 0 < u < 1, and x and t are the positive values of a and b at one point in space. The inverse overlap matrix gives the electron density there as (x² + t² − 2uxt)/(1 − u²); this expression is taken as given.

Symmetric (Löwdin) orthogonalisation gives the orbitals pu·a + qu·b and qu·a + pu·b. Here pu = ½[1/√(1 + u) + 1/√(1 − u)] is the coefficient on an orbital's own atom, and qu = ½[1/√(1 + u) − 1/√(1 − u)] is the negative coefficient on its neighbour. The dual orbitals of a and b are (a − u·b)/(1 − u²) and (b − u·a)/(1 − u²), respectively.
-/

open Real

namespace TripletHTheElectronDensityFrom

/-- The squares of the two Löwdin orbitals at a point add up to the density expression (x² + t² − 2uxt)/(1 − u²). -/
theorem lowdin_orbital_squares_sum_to_density (u x t pu qu : ℝ) (hu : 0 < u) (hx : 0 < x) (ht : 0 < t) (hne : √(1 - u) ≠ 0)
    (hne1 : 1 - u ^ 2 ≠ 0) (epu : pu = (1 / √(1 + u) + 1 / √(1 - u)) / 2)
    (equ : qu = (1 / √(1 + u) - 1 / √(1 - u)) / 2) :
    (pu * x + qu * t) ^ 2 + (qu * x + pu * t) ^ 2 = (x ^ 2 + t ^ 2 - 2 * u * x * t) / (1 - u ^ 2) := by
  subst equ epu
  grind

/-- The products of each 1s orbital with its own dual orbital at a point add up to the density expression (x² + t² − 2uxt)/(1 − u²). -/
theorem orbital_dual_products_sum_to_density (u x t : ℝ) (hu : 0 < u) (hx : 0 < x) (ht : 0 < t) (hne : 1 - u ^ 2 ≠ 0) :
    x * (x - u * t) / (1 - u ^ 2) + t * (t - u * x) / (1 - u ^ 2) = (x ^ 2 + t ^ 2 - 2 * u * x * t) / (1 - u ^ 2) := by
  ring

end TripletHTheElectronDensityFrom
